import Mathlib

/-!
# Nickel silicide pipes with unequal mean lengths: failure probability and design distance

In a transistor array, nickel silicide pipes grow sideways from the source and drain contacts. A gate edge fails if its longest pipe exceeds the distance d from the nominal silicide border to the junction. The longest pipes are independent and exponentially distributed, and their means differ slightly from edge to edge, with average λ₀. Failure probabilities are small.

In the first theorem, x is d/λ₀ and u is the relative deviation of one edge's mean from λ₀, so that the edge fails with probability exp(−x/(1 + u)).

In the second, x is the distance, in units of λ₀, that a required yield Y demands of N edges with equal means, x = ln(N/ln(1/Y)). The relative standard deviation of the means is w. To order w², the required distance is then x + w²x(x − 2)/2 in units of λ₀.
-/

open Real

namespace NickelSilicidePipesWithUnequalMean

/-- At u = 0, the derivative of an edge's failure probability with respect to the relative deviation u of its mean pipe length is x·exp(−x), with the distance held fixed. -/
theorem deriv_edge_failure_probability_at_average_mean (x : ℝ) (hx : 0 < x) :
    deriv (fun u ↦ exp ((-x) / (1 + u))) 0 = x * exp (-x) := by
  have hder : HasDerivAt (fun u ↦ exp ((-x) / (1 + u))) _ 0 :=
    ((hasDerivAt_const _ (-x)).fun_div ((hasDerivAt_id' _).const_add 1) (by positivity)).exp
  rw [hder.deriv]
  ring

/-- The derivative of the corrected distance x + w²x(x − 2)/2 with respect to the equal-means distance x is 1 + w²(x − 1), at fixed spread w. -/
theorem deriv_corrected_distance_wrt_uniform_distance (x w : ℝ) (hx : 0 < x) (hw : 0 < w) :
    deriv (fun x ↦ x + w ^ 2 * x * (x - 2) / 2) x = 1 + w ^ 2 * (x - 1) := by
  have hder : HasDerivAt (fun x ↦ x + w ^ 2 * x * (x - 2) / 2) _ x :=
    (hasDerivAt_id' _).fun_add ((((hasDerivAt_id' _).const_mul (w ^ 2)).fun_mul ((hasDerivAt_id' _).sub_const 2)).div_const 2)
  rw [hder.deriv]
  ring

end NickelSilicidePipesWithUnequalMean
